import Mathlib

/-!
# Thomas–Fermi repulsion of two equal nuclei: electron pressure and virial relations in a model energy

Two equal nuclei share electrons in the Thomas–Fermi model (Hartree atomic units, zero chemical potential). At electrostatic potential u > 0, the electron density is (2u)^(3/2)/(3π²) and the electron pressure is (2u)^(5/2)/(15π²).

Dividing all lengths by λ multiplies the kinetic energy by λ² and the potential energy by λ, which underlies the virial theorem. The last two theorems concern a simple model energy with this scaling, not the Thomas–Fermi functional itself. L > 0 is the internuclear distance. With a variational inverse length s and positive constants t, a, b, the kinetic energy is t·s² and the potential energy is −a·s + 1/L + b·L·s². Their sum is least at s = ust = a/(2(t + b·L)), where it equals Em. The force is F = −dEm/dL, with ust varying with L.
-/

open Real

namespace ThomasFermiRepulsionOfTwoEqual

/-- For a positive electrostatic potential u, the derivative of the Thomas–Fermi pressure with respect to u equals the electron density. -/
theorem pressure_derivative_eq_density (u : ℝ) (hu : 0 < u) :
    deriv (fun u ↦ (√(2 * u)) ^ 5 / (15 * π ^ 2)) u = (√(2 * u)) ^ 3 / (3 * π ^ 2) := by
  have hder : HasDerivAt (fun u ↦ (√(2 * u)) ^ 5 / (15 * π ^ 2)) _ u :=
    ((((hasDerivAt_id' _).const_mul 2).sqrt (by positivity)).fun_pow 5).div_const (15 * π ^ 2)
  rw [hder.deriv]
  field_simp
  ring

/-- In the model energy, the kinetic part at s = ust equals L·F − Em, where F = −dEm/dL is the force. -/
theorem model_kinetic_energy_eq_distance_mul_force_sub_energy (t a b L ust Em : ℝ) (ht : 0 < t) (ha : 0 < a) (hb : 0 < b) (hL : 0 < L)
    (eust : ust = a / (2 * (t + b * L)))
    (eEm : Em = t * ust ^ 2 - a * ust + 1 / L + b * L * ust ^ 2) :
    t * ust ^ 2 = (-L) * deriv (fun L ↦ t * (a / (2 * (t + b * L))) ^ 2 - a * (a / (2 * (t + b * L))) + 1 / L + b * L * (a / (2 * (t + b * L))) ^ 2) L - Em := by
  subst eEm eust
  have hder : HasDerivAt (fun L ↦ t * (a / (2 * (t + b * L))) ^ 2 - a * (a / (2 * (t + b * L))) + 1 / L + b * L * (a / (2 * (t + b * L))) ^ 2) _ L :=
    ((((((hasDerivAt_const _ a).fun_div ((((hasDerivAt_id' _).const_mul b).const_add t).const_mul 2) (by positivity)).fun_pow 2).const_mul t).fun_sub (((hasDerivAt_const _ a).fun_div ((((hasDerivAt_id' _).const_mul b).const_add t).const_mul 2) (by positivity)).const_mul a)).fun_add ((hasDerivAt_const _ 1).fun_div (hasDerivAt_id' _) (by positivity))).fun_add (((hasDerivAt_id' _).const_mul b).fun_mul (((hasDerivAt_const _ a).fun_div ((((hasDerivAt_id' _).const_mul b).const_add t).const_mul 2) (by positivity)).fun_pow 2))
  rw [hder.deriv]
  grind

/-- In the model energy, the potential part at s = ust, including the nuclear repulsion 1/L, equals 2·Em + L·dEm/dL, that is 2·Em − L·F. -/
theorem model_potential_energy_eq_twice_energy_sub_distance_mul_force (t a b L ust Em : ℝ) (ht : 0 < t) (ha : 0 < a) (hb : 0 < b) (hL : 0 < L)
    (eust : ust = a / (2 * (t + b * L)))
    (eEm : Em = t * ust ^ 2 - a * ust + 1 / L + b * L * ust ^ 2) :
    (-a) * ust + 1 / L + b * L * ust ^ 2 = 2 * Em + L * deriv (fun L ↦ t * (a / (2 * (t + b * L))) ^ 2 - a * (a / (2 * (t + b * L))) + 1 / L + b * L * (a / (2 * (t + b * L))) ^ 2) L := by
  subst eEm eust
  have hder : HasDerivAt (fun L ↦ t * (a / (2 * (t + b * L))) ^ 2 - a * (a / (2 * (t + b * L))) + 1 / L + b * L * (a / (2 * (t + b * L))) ^ 2) _ L :=
    ((((((hasDerivAt_const _ a).fun_div ((((hasDerivAt_id' _).const_mul b).const_add t).const_mul 2) (by positivity)).fun_pow 2).const_mul t).fun_sub (((hasDerivAt_const _ a).fun_div ((((hasDerivAt_id' _).const_mul b).const_add t).const_mul 2) (by positivity)).const_mul a)).fun_add ((hasDerivAt_const _ 1).fun_div (hasDerivAt_id' _) (by positivity))).fun_add (((hasDerivAt_id' _).const_mul b).fun_mul (((hasDerivAt_const _ a).fun_div ((((hasDerivAt_id' _).const_mul b).const_add t).const_mul 2) (by positivity)).fun_pow 2))
  rw [hder.deriv]
  grind

end ThomasFermiRepulsionOfTwoEqual
